import Mathlib

/-!
# Weak-field resonances of a driven two-level system: Lorentzian profile and three-photon shift

A two-level system has the Hamiltonian H = ½ħω₀σz + ħΩ cos(ωt)σx, without damping. In a weak field it has resonances at drive frequencies ω_N, for odd photon numbers N = 2n + 1.

The following are taken as premises. For a system starting in the lower state, the upper-state population averaged over time and starting phase is ½[1 − 4(∂q/∂ω₀)²], where ħq is the Floquet quasienergy. Near an isolated avoided crossing, q = −Nω/2 ± ½√(Dl² + Gg²). Here Dl = N(ω_N − ω) is the detuning and Gg is the gap, both angular frequencies. To leading order, differentiating with respect to ω₀ amounts to differentiating with respect to Dl at fixed Gg. For n ≥ 1, the leading shift ω_N − ω₀/N of the line centre, in units of ω₀, is N·xx²/(N² − 1), where xx = Ω/ω₀ is the dimensionless coupling.
-/

open Real

namespace WeakFieldResonancesOfADriven

/-- For positive detuning Dl and gap Gg, the mean population ½[1 − 4s²], where s is the derivative of ½√(Dl² + Gg²) with respect to Dl, equals the Lorentzian Gg²/(2(Dl² + Gg²)). -/
theorem mean_population_at_avoided_crossing_is_lorentzian (Dl Gg : ℝ) (hDl : 0 < Dl) (hGg : 0 < Gg) :
    (1 - 4 * (deriv (fun Dl ↦ √(Dl ^ 2 + Gg ^ 2) / 2) Dl) ^ 2) / 2 = Gg ^ 2 / (2 * (Dl ^ 2 + Gg ^ 2)) := by
  have hder : HasDerivAt (fun Dl ↦ √(Dl ^ 2 + Gg ^ 2) / 2) _ Dl :=
    ((((hasDerivAt_id' _).fun_pow 2).add_const (Gg ^ 2)).sqrt (by positivity)).div_const 2
  rw [hder.deriv]
  field_simp
  rw [Real.sq_sqrt (by positivity)]
  ring

/-- For the three-photon line, N = 2·1 + 1, the weak-field shift N·xx²/(N² − 1), in units of ω₀, equals 3·xx²/8. -/
theorem shift_formula_at_three_photons (xx : ℝ) (hxx : 0 < xx) (hne : (2 * 1 + 1) ^ 2 - 1 ≠ 0) :
    (2 * 1 + 1) * xx ^ 2 / ((2 * 1 + 1) ^ 2 - 1) = 3 * xx ^ 2 / 8 := by
  ring

end WeakFieldResonancesOfADriven
